import Mathlib

/-!
# Discharge with negative differential resistance behind a ballast resistor

A constant source voltage Us feeds a gas discharge through a ballast resistance Rb, with a capacitance Cs in parallel with the discharge. The discharge carries the conduction current x at the voltage y, so that Cs·dy/dt = (Us − y)/Rb − x. The premise for the gas is dx/dt = ks·x·(y − Ud), where ks is a positive constant and Ud is the voltage of the static characteristic at the current x.

For small disturbances of an operating point on the falling characteristic, the discharge acts as a resistance −rs in series with an effective inductance Ls. Here −rs is the slope of the static voltage with respect to current, and Ls is 1/(ks × operating current). Disturbances proportional to exp(s·t) then obey s² + a·s + b = 0, with a = 1/(Rb·Cs) − rs/Ls and b = (Rb − rs)/(Rb·Ls·Cs).
-/

open Real

namespace DischargeWithNegativeDifferentialResistanceBehind

/-- When the parallel capacitance is Ls/(rs·Rb), the value at which a = 0, the constant term b of the characteristic equation equals rs·(Rb − rs)/Ls². -/
theorem characteristic_constant_term_at_threshold_capacitance (rs Rb Ls : ℝ) (hrs : 0 < rs) (hRb : 0 < Rb) (hLs : 0 < Ls) :
    (Rb - rs) / (Rb * Ls * (Ls / (rs * Rb))) = rs * (Rb - rs) / Ls ^ 2 := by
  field_simp

/-- Along the circuit and discharge equations, the quantity x + ks·Cs·y²/2 changes in time at the rate −ks·x·Ud + ks·y·(Us − y)/Rb. -/
theorem rate_of_change_of_current_plus_voltage_square (Rb Cs x y ks Us Ud : ℝ) (hRb : 0 < Rb) (hCs : 0 < Cs) (hx : 0 < x) (hy : 0 < y)
    (hks : 0 < ks) (hUs : 0 < Us) (hUd : 0 < Ud) :
    deriv (fun x ↦ x + ks * Cs * y ^ 2 / 2) x * ks * x * (y - Ud) + deriv (fun y ↦ x + ks * Cs * y ^ 2 / 2) y * ((Us - y) / Rb - x) / Cs = (-ks) * x * Ud + ks * y * (Us - y) / Rb := by
  have hder1 : HasDerivAt (fun x ↦ x + ks * Cs * y ^ 2 / 2) _ x :=
    (hasDerivAt_id' _).add_const (ks * Cs * y ^ 2 / 2)
  have hder2 : HasDerivAt (fun y ↦ x + ks * Cs * y ^ 2 / 2) _ y :=
    ((((hasDerivAt_id' _).fun_pow 2).const_mul (ks * Cs)).div_const 2).const_add x
  rw [hder1.deriv, hder2.deriv]
  field_simp
  ring

end DischargeWithNegativeDifferentialResistanceBehind
